import Mathlib

/-!
# Outgoing asymptotes in a classical ion–atom collision

A classical ion moving in the +x direction along y = ps with speed vs scatters elastically off a free atom resting at the origin, through a repulsive potential V(r), r being their separation. Am is the atom-to-ion mass ratio, Ec the centre-of-mass energy and Ths the centre-of-mass deflection angle. The time ts is zero when the undeflected ion would cross x = 0. Closest approach occurs at time −taus/vs, so taus is a length. The incoming and outgoing asymptotes of the relative motion cross at (−bs, ps). The ion's outgoing asymptote in the laboratory crosses y = ps at x = −x1s. The radial speeds in units of vs are gs = √(1 − V/Ec − ps²/r²) with the potential and gz = √(1 − ps²/r²) without it. For a screened Coulomb potential with screening length a and dimensionless strength kk, rho = r/a and V/Ec = kk·exp(−rho)/rho.
-/

open Real

namespace OutgoingAsymptotesInAClassicalIon

/-- For positive radial speeds gs and gz, the difference 1/gs − 1/gz equals (gz² − gs²)/(gs·gz·(gs + gz)). -/
theorem inverse_radial_speed_difference (gs gz : ℝ) (hgs : 0 < gs) (hgz : 0 < gz) :
    1 / gs - 1 / gz = (gz ^ 2 - gs ^ 2) / (gs * gz * (gs + gz)) := by
  field_simp
  ring

/-- On the ion's outgoing asymptote in the laboratory, the y velocity times 1 + Am·cos Ths equals the x velocity times Am·sin Ths. The velocities are the derivatives of the coordinates with respect to ts, and ts and all parameters are taken positive. -/
theorem ion_outgoing_velocity_component_relation (Am ps vs ts taus Ths : ℝ) (hAm : 0 < Am) (hps : 0 < ps) (hvs : 0 < vs) (hts : 0 < ts)
    (htaus : 0 < taus) (hThs : 0 < Ths) :
    deriv (fun ts ↦ (ps + Am * ((vs * ts + 2 * taus) * sin Ths + ps * cos Ths)) / (1 + Am)) ts * (1 + Am * cos Ths) = deriv (fun ts ↦ (vs * ts + Am * ((vs * ts + 2 * taus) * cos Ths - ps * sin Ths)) / (1 + Am)) ts * Am * sin Ths := by
  have hder1 : HasDerivAt (fun ts ↦ (ps + Am * ((vs * ts + 2 * taus) * sin Ths + ps * cos Ths)) / (1 + Am)) _ ts :=
    (((((((hasDerivAt_id' _).const_mul vs).add_const (2 * taus)).mul_const (sin Ths)).add_const (ps * cos Ths)).const_mul Am).const_add ps).div_const (1 + Am)
  have hder2 : HasDerivAt (fun ts ↦ (vs * ts + Am * ((vs * ts + 2 * taus) * cos Ths - ps * sin Ths)) / (1 + Am)) _ ts :=
    (((hasDerivAt_id' _).const_mul vs).fun_add ((((((hasDerivAt_id' _).const_mul vs).add_const (2 * taus)).mul_const (cos Ths)).sub_const (ps * sin Ths)).const_mul Am)).div_const (1 + Am)
  rw [hder1.deriv, hder2.deriv]
  ring

/-- Given bs = ps·tan(Ths/2) and the ion's offset x1s = (2·taus + (Am − 1)·bs)/(1 + Am), with Am, ps, taus and Ths positive, the difference bs − x1s equals 2(bs − taus)/(1 + Am). -/
theorem asymptote_crossing_distance_minus_ion_offset (Am ps taus Ths bs x1s : ℝ) (hAm : 0 < Am) (hps : 0 < ps) (htaus : 0 < taus)
    (hThs : 0 < Ths) (ebs : bs = ps * tan (Ths / 2))
    (ex1s : x1s = (2 * taus + (Am - 1) * bs) / (1 + Am)) :
    bs - x1s = 2 * (bs - taus) / (1 + Am) := by
  subst ex1s ebs
  field_simp
  ring

/-- Formally substituting 1 for Am and π for Ths in the expression for the x coordinate of the ion's outgoing asymptote gives −taus, for any positive ps, vs, ts and taus. -/
theorem ion_x_formula_at_mass_ratio_one_and_angle_pi (ps vs ts taus : ℝ) (hps : 0 < ps) (hvs : 0 < vs) (hts : 0 < ts) (htaus : 0 < taus) :
    (vs * ts + 1 * ((vs * ts + 2 * taus) * cos π - ps * sin π)) / (1 + 1) = -taus := by
  simp
  ring

end OutgoingAsymptotesInAClassicalIon
